import Mathlib

/-!
# Orbital-energy sum and total energy as H₃⁺ opens from triangle to line

In a Hartree–Fock model with one orbital per atom and non-overlapping charge clouds, H₃⁺ opens from an equilateral triangle to a line, keeping two bonds at length R. Both electrons occupy one orbital with weight x on the apex (1/3 in the triangle) and (1−x)/2 on each end. U is the on-site repulsion, v = e²/(4πε₀R) the Coulomb repulsion between bonded atoms, w that between the ends (v in the triangle, v/2 in the line), and −t the hopping element between nearest neighbours.

The total energy is E = S+D, where S is the occupation-weighted orbital-energy sum and D is nuclear minus electronic repulsion: D = 2v+w − [Ux² + 2vx(1−x) + (U+w)(1−x)²/2]. Δ means line minus triangle, K = 3U−7v/2 and z = v/K. The ratio ρ = ΔS/ΔE is called rhoZero at t = 0; its large-K limit is (24t+8v)/(24t+v).
-/

open Real

namespace OrbitalEnergySumAndTotalEnergy

/-- Between the triangle with apex weight 1/3 and the line with apex weight x, nuclear minus electronic repulsion changes by ΔD = −7v/18 − vδ/3 − Kδ²/2, where δ = x − 1/3. -/
theorem repulsion_difference_line_minus_triangle (x U v : ℝ) (hx : 0 < x) (hU : 0 < U) (hv : 0 < v) :
    2 * v + v / 2 - (U * x ^ 2 + 2 * v * x * (1 - x) + (U + v / 2) * (1 - x) ^ 2 / 2) - (2 * v + v - (U * (1 / 3) ^ 2 + 2 * v * (1 / 3) * (1 - 1 / 3) + (U + v) * (1 - 1 / 3) ^ 2 / 2)) = (-7) * v / 18 - v * (x - 1 / 3) / 3 - (3 * U - 7 * v / 2) * (x - 1 / 3) ^ 2 / 2 := by
  ring

/-- At zero hopping, with energies in units of v and the line's apex weight set to x = 1/3 + 2z/3, the ratio (ΔE − ΔD)/ΔE equals (8+4z)/(1−4z), for z > 0 and z ≠ 1/4. -/
theorem zero_hopping_ratio_closed_form (z rhoZero : ℝ) (hz : 0 < z)
    (hne : 4 * 0 - 4 * 0 * √(2 * (1 / 3 + 2 * z / 3) * (1 - (1 / 3 + 2 * z / 3))) + 1 / 18 - 2 * 1 * (1 / 3 + 2 * z / 3 - 1 / 3) / 3 + 1 / z * (1 / 3 + 2 * z / 3 - 1 / 3) ^ 2 / 2 ≠ 0)
    (hne1 : 1 - 4 * z ≠ 0)
    (erhoZero : rhoZero = (4 * 0 - 4 * 0 * √(2 * (1 / 3 + 2 * z / 3) * (1 - (1 / 3 + 2 * z / 3))) + 1 / 18 - 2 * 1 * (1 / 3 + 2 * z / 3 - 1 / 3) / 3 + 1 / z * (1 / 3 + 2 * z / 3 - 1 / 3) ^ 2 / 2 - ((-7) * 1 / 18 - 1 * (1 / 3 + 2 * z / 3 - 1 / 3) / 3 - 1 / z * (1 / 3 + 2 * z / 3 - 1 / 3) ^ 2 / 2)) / (4 * 0 - 4 * 0 * √(2 * (1 / 3 + 2 * z / 3) * (1 - (1 / 3 + 2 * z / 3))) + 1 / 18 - 2 * 1 * (1 / 3 + 2 * z / 3 - 1 / 3) / 3 + 1 / z * (1 / 3 + 2 * z / 3 - 1 / 3) ^ 2 / 2)) :
    rhoZero = (8 + 4 * z) / (1 - 4 * z) := by
  subst erhoZero
  grind

/-- With the apex weight held at 1/3, D at end-to-end repulsion w minus D in the triangle equals 7(w − v)/9, independent of the on-site repulsion U. -/
theorem repulsion_difference_at_equal_populations (U v w : ℝ) (hU : 0 < U) (hv : 0 < v) (hw : 0 < w) :
    2 * v + w - (U * (1 / 3) ^ 2 + 2 * v * (1 / 3) * (1 - 1 / 3) + (U + w) * (1 - 1 / 3) ^ 2 / 2) - (2 * v + v - (U * (1 / 3) ^ 2 + 2 * v * (1 / 3) * (1 - 1 / 3) + (U + v) * (1 - 1 / 3) ^ 2 / 2)) = 7 * (w - v) / 9 := by
  ring

end OrbitalEnergySumAndTotalEnergy
